import Mathlib

/-!
# Charge sharing between a one-transistor memory cell and its bitline

A memory cell stores a bit on a capacitor of constant capacitance cs, whose plate is held at the fixed potential vp. The storage node is written to the supply voltage ud for a 1 and to zero for a 0. The bitline, of constant capacitance cb to ground, is precharged to ud/2 and disconnected. On access, node and bitline are connected until they share one potential, with no net charge entering or leaving the pair. Before access, a stored 1 has lost the charge q, or a stored 0 has gained it. The bitline must move by at least vm from its precharge level; for vm < ud/2 and a fixed charge loss Q, this requires a cell capacitance of at least (cb·vm + Q)/(ud/2 − vm). For a loss proportional to the cell capacitance, d is the drop in node voltage before access.
-/

open Real

namespace ChargeSharingBetweenAOneTransistor

/-- For a stored 1 that has lost the charge q, the common potential (cb·ud/2 + cs·ud − q)/(cb + cs) makes the total charge after connection equal to the total charge before it. -/
theorem shared_potential_satisfies_charge_balance (cs cb ud q vp : ℝ) (hcs : 0 < cs) (hcb : 0 < cb) (hud : 0 < ud) (hq : 0 < q)
    (hvp : 0 < vp) :
    cs * ((cb * ud / 2 + cs * ud - q) / (cb + cs) - vp) + cb * (cb * ud / 2 + cs * ud - q) / (cb + cs) = cs * (ud - vp) - q + cb * ud / 2 := by
  field_simp
  ring

/-- The derivative of the bitline movement (cs·ud/2 − q)/(cb + cs) for a stored 1 with respect to the cell capacitance cs, at fixed charge loss q, is (cb·ud/2 + q)/(cb + cs)². -/
theorem deriv_bitline_movement_wrt_cell_capacitance (cs cb ud q : ℝ) (hcs : 0 < cs) (hcb : 0 < cb) (hud : 0 < ud) (hq : 0 < q) :
    deriv (fun cs ↦ (cs * ud / 2 - q) / (cb + cs)) cs = (cb * ud / 2 + q) / (cb + cs) ^ 2 := by
  have hder : HasDerivAt (fun cs ↦ (cs * ud / 2 - q) / (cb + cs)) _ cs :=
    ((((hasDerivAt_id' _).mul_const ud).div_const 2).sub_const q).fun_div ((hasDerivAt_id' _).const_add cb) (by positivity)
  rw [hder.deriv]
  ring

/-- For a stored 0 that has gained the charge q, the common potential minus the precharge level is the negative of the bitline movement for a stored 1 that has lost the same charge. -/
theorem stored_zero_movement_eq_neg_stored_one_movement (cs cb ud q : ℝ) (hcs : 0 < cs) (hcb : 0 < cb) (hud : 0 < ud) (hq : 0 < q) :
    (cb * ud / 2 + q) / (cb + cs) - ud / 2 = (-(cs * ud / 2 - q)) / (cb + cs) := by
  field_simp
  ring

/-- If the charge loss is d times the cell capacitance cb·vm/(ud/2 − vm − d), the minimum-capacitance formula for a fixed loss returns this same capacitance. -/
theorem proportional_loss_capacitance_satisfies_fixed_loss_formula (cb ud vm d : ℝ) (hcb : 0 < cb) (hud : 0 < ud) (hvm : 0 < vm) (hd : 0 < d)
    (hne : ud / 2 - vm ≠ 0) (hne1 : ud / 2 - vm - d ≠ 0) :
    (cb * vm + d * cb * vm / (ud / 2 - vm - d)) / (ud / 2 - vm) = cb * vm / (ud / 2 - vm - d) := by
  grind

end ChargeSharingBetweenAOneTransistor
